import Mathlib

/-!
# Wurtzite and zincblende nucleation barriers in droplet-fed nanowires

A III–V nanowire grows beneath a droplet. Each layer starts as a one-layer-high nucleus of fixed shape, in zincblende (ZB) or wurtzite (WZ) position. Here m is the supersaturation per III–V pair, measured from ZB, and ps is the extra free energy per WZ pair. Forming a WZ nucleus of n pairs costs −(m−ps)·n + 2·gg·√(cc·n), where gg is its effective edge energy per area and cc = κ²Ωh/4 (κ = perimeter/√area, Ω volume per pair, h layer height). For m > ps, the maximum is the barrier cc·gg²/(m−ps), at the critical size cc·gg²/(m−ps)². A ZB nucleus of equal shape has effective edge energy G_ZB and no stacking cost. With kk = cc·G_ZB² and et = gg/G_ZB, the barriers are W_ZB = kk/m and W_WZ = kk·et²/(m−ps). The side of an equilateral triangular nucleus is ll.
-/

open Real

namespace WurtziteAndZincblendeNucleationBarriersIn

/-- For an equilateral triangle, the squared perimeter divided by the area is κ² = 12√3, whatever the side length. -/
theorem equilateral_triangle_shape_factor_sq (ll : ℝ) (hll : 0 < ll) :
    (3 * ll) ^ 2 / (√3 * ll ^ 2 / 4) = 12 * √3 := by
  field_simp
  rw [Real.sq_sqrt (by positivity)]
  ring

/-- The derivative of the WZ barrier cc·gg²/(m−ps) with respect to the supersaturation m is −cc·gg²/(m−ps)², which is minus the critical size. -/
theorem wurtzite_barrier_deriv_eq_neg_critical_size (cc gg m ps : ℝ) (hcc : 0 < cc) (hgg : 0 < gg) (hm : 0 < m) (hps : 0 < ps)
    (hne : m - ps ≠ 0) (hne1 : (m - ps) ^ 2 ≠ 0) :
    deriv (fun m ↦ cc * gg ^ 2 / (m - ps)) m = (-cc) * gg ^ 2 / (m - ps) ^ 2 := by
  have hder : HasDerivAt (fun m ↦ cc * gg ^ 2 / (m - ps)) _ m :=
    (hasDerivAt_const _ (cc * gg ^ 2)).fun_div ((hasDerivAt_id' _).sub_const ps) hne
  rw [hder.deriv]
  ring

/-- The barrier difference W_ZB − W_WZ equals kk·((1−et²)·m − ps)/(m·(m−ps)). -/
theorem barrier_difference_as_single_fraction (m ps kk et : ℝ) (hm : 0 < m) (hps : 0 < ps) (hkk : 0 < kk) (het : 0 < et)
    (hne : m - ps ≠ 0) (hne1 : m * (m - ps) ≠ 0) :
    kk / m - kk * et ^ 2 / (m - ps) = kk * ((1 - et ^ 2) * m - ps) / (m * (m - ps)) := by
  field_simp
  ring

/-- At the critical supersaturation m = ps/(1−et²), the expression et²·m/(m−ps) for the barrier ratio W_WZ/W_ZB equals 1. -/
theorem barrier_ratio_eq_one_at_critical_supersaturation (ps et : ℝ) (hps : 0 < ps) (het : 0 < et) (hne : ps / (1 - et ^ 2) - ps ≠ 0)
    (hne1 : 1 - et ^ 2 ≠ 0) :
    et ^ 2 * (ps / (1 - et ^ 2)) / (ps / (1 - et ^ 2) - ps) = 1 := by
  field_simp
  ring

/-- The derivative of W_ZB − W_WZ with respect to the supersaturation m is the WZ critical size kk·et²/(m−ps)² minus the ZB critical size kk/m². -/
theorem barrier_difference_deriv_eq_critical_size_difference (m ps kk et : ℝ) (hm : 0 < m) (hps : 0 < ps) (hkk : 0 < kk) (het : 0 < et)
    (hne : m - ps ≠ 0) (hne1 : (m - ps) ^ 2 ≠ 0) :
    deriv (fun m ↦ kk / m - kk * et ^ 2 / (m - ps)) m = kk * et ^ 2 / (m - ps) ^ 2 - kk / m ^ 2 := by
  have hder : HasDerivAt (fun m ↦ kk / m - kk * et ^ 2 / (m - ps)) _ m :=
    ((hasDerivAt_const _ kk).fun_div (hasDerivAt_id' _) (by positivity)).fun_sub ((hasDerivAt_const _ (kk * et ^ 2)).fun_div ((hasDerivAt_id' _).sub_const ps) hne)
  rw [hder.deriv]
  ring

/-- At the supersaturation m = ps/(1−et), the expression for the barrier difference W_ZB − W_WZ takes the value kk·(1−et)²/ps. -/
theorem barrier_difference_value_at_equal_critical_sizes (ps kk et : ℝ) (hps : 0 < ps) (hkk : 0 < kk) (het : 0 < et) (hne : ps / (1 - et) ≠ 0)
    (hne1 : 1 - et ≠ 0) (hne2 : ps / (1 - et) - ps ≠ 0) :
    kk / (ps / (1 - et)) - kk * et ^ 2 / (ps / (1 - et) - ps) = kk * (1 - et) ^ 2 / ps := by
  grind

end WurtziteAndZincblendeNucleationBarriersIn
